import Mathlib

/-!
# Spin-torque read disturb in an axially symmetric magnetic cell

A current pushes the magnetization of an axially symmetric free layer away from its stored direction. The layer is a single macrospin with weak thermal agitation, modelled as isotropic rotational diffusion at constant temperature. The spin torque is purely damping-like, with an angle-independent efficiency.

The symbol zz is the component of the unit magnetization vector along the easy axis, with the stored state at zz = 1. DD is the energy barrier at zero current divided by k_BT. r is the current divided by the critical current at which the stored state loses stability; positive r drives the layer towards zz = −1.

With a common rate w, the drift velocity of zz is w (zz − r)(1 − zz²) and the rotational diffusion coefficient is w/(2 DD). For r < 1, the barrier under current, in units of k_BT, is DD (1 − r)².
-/

open Real

namespace SpinTorqueReadDisturbInAn

/-- For the probability density exp(DD (zz − r)²), up to normalization, the drift and diffusion contributions to the probability current along the easy axis cancel at every zz > 0. -/
theorem drift_cancels_diffusion_for_exponential_density (zz DD r : ℝ) (hzz : 0 < zz) (hDD : 0 < DD) (hr : 0 < r) :
    (zz - r) * exp (DD * (zz - r) ^ 2) - deriv (fun zz ↦ exp (DD * (zz - r) ^ 2)) zz / (2 * DD) = 0 := by
  have hder : HasDerivAt (fun zz ↦ exp (DD * (zz - r) ^ 2)) _ zz :=
    ((((hasDerivAt_id' _).sub_const r).fun_pow 2).const_mul DD).exp
  rw [hder.deriv]
  field_simp
  ring

/-- Continuing the relative barrier (1 − r)² from the current ratio r to zero current along a straight line with its local slope −2 (1 − r) gives 1 − r². -/
theorem linear_extrapolation_of_barrier_to_zero_current (r : ℝ) (hr : 0 < r) :
    (1 - r) ^ 2 + 2 * r * (1 - r) = 1 - r ^ 2 := by
  ring

end SpinTorqueReadDisturbInAn
